import Mathlib

/-!
# Transimpedance amplifier design at finite gain

A photodiode with total input capacitance C feeds a single-pole amplifier (DC gain A₀, pole ω_A, fixed gain–bandwidth product ω_G = A₀ω_A) with feedback resistor R_F. With ω_p = 1/(R_F·C), the second-order transimpedance response has natural frequency ω₀ and quality factor Q given by ω₀² = (A₀+1)ω_Aω_p and ω₀/Q = ω_A+ω_p. The goal is a Butterworth response (Q = 1/√2) with bandwidth ω₀ = ω_B. The variable v > 0 stands for √2·ω_B/ω_G.

The large-gain design, derived assuming A₀ ≫ 1, takes R_F = R₀ = ω_G/(Cω_B²), A₀ = 1/v, ω_A/ω_B = √2 and ω_p/ω_B = v/√2. At finite gain, meeting the goal instead requires ρ = R_F/R₀ to satisfy ρ² − (1+v)ρ + v²/2 = 0, with ω_A = √2·ω_B(1 − v/(2ρ)), which vanishes at ρ = v/2.
-/

open Real

namespace TransimpedanceAmplifierDesignAtFiniteGain

/-- The quadratic ρ² − (1+v)ρ + v²/2 for the resistor ratio takes the value v(v − 2)/4 at ρ = v/2. -/
theorem resistor_ratio_quadratic_at_half_v (v : ℝ) (hv : 0 < v) :
    (v / 2) ^ 2 - (1 + v) * (v / 2) + v ^ 2 / 2 = v * (v - 2) / 4 := by
  ring

/-- With the values of the large-gain design, the expression (A₀+1)ω_Aω_p/ω_B² for ω₀²/ω_B² equals 1 + v. -/
theorem large_gain_design_natural_frequency_ratio_sq (v : ℝ) (hv : 0 < v) :
    (1 / v + 1) * √2 * (v / √2) = 1 + v := by
  field_simp

/-- With the values of the large-gain design, the expression (ω_A+ω_p)²/((A₀+1)ω_Aω_p) for 1/Q² equals the Butterworth value 2 plus v²/(2(1+v)). -/
theorem large_gain_design_inverse_quality_factor_sq (v : ℝ) (hv : 0 < v) :
    (√2 + v / √2) ^ 2 / ((1 / v + 1) * √2 * (v / √2)) = 2 + v ^ 2 / (2 * (1 + v)) := by
  field_simp
  rw [Real.sq_sqrt (by positivity)]
  ring

end TransimpedanceAmplifierDesignAtFiniteGain
